import Mathlib

/-!
# Retained dopant dose under a receding surface

A flat, thick solid takes up dopants from a constant ion flux while its surface recedes at constant speed. Dopants come to rest at random depths with a fixed distribution, and each stays in place in the host until the surface reaches it. The retained dose then saturates at implanted flux times mean depth divided by recession speed.

x is the depth at which a dopant comes to rest, measured from the surface at that moment, and z is the thickness removed since then. R is the mean of the depths x, P the ion flux, and eff the number of dopants implanted per ion. Yv is the number of host atoms sputtered per ion, and Nh the atomic density of the host, to which dopants are taken to add no volume. Neutral etchants add the constant speed vc to the recession speed Yv·P/Nh from sputtering.
-/

open Real

namespace RetainedDopantDoseUnderAReceding

/-- For a dopant that came to rest at depth x, with a thickness z removed since then, the difference between x²/(4z) and x − z is (x − 2z)²/(4z). -/
theorem quadratic_bound_sub_remaining_depth_eq_square (x z : ℝ) (hx : 0 < x) (hz : 0 < z) :
    x ^ 2 / (4 * z) - (x - z) = (x - 2 * z) ^ 2 / (4 * z) := by
  field_simp
  ring

/-- With sputtering and neutral etching together, implanted flux times mean depth divided by recession speed equals eff·Nh·R/(Yv + Nh·vc/P). -/
theorem saturated_dose_with_sputtering_and_etching (R Yv P Nh vc eff : ℝ) (hR : 0 < R) (hYv : 0 < Yv) (hP : 0 < P) (hNh : 0 < Nh)
    (hvc : 0 < vc) (heff : 0 < eff) :
    eff * P * R / (Yv * P / Nh + vc) = eff * Nh * R / (Yv + Nh * vc / P) := by
  field_simp

end RetainedDopantDoseUnderAReceding
